import Mathlib

/-!
# Roughness amplification of a compressed mask line below its buckling threshold

A rough mask line is modelled as a linear elastic beam (bending stiffness B, compressive force P) on a lateral foundation of stiffness K. Slopes are small, and the rough shape is the rest shape of beam and foundation. Pcr = 2√(BK) is the buckling threshold.

x is the distance along the line from a sideways point force, and bt = (K/(4B))^(1/4). A normalised mode of wavenumber q has amplitude a without compression and cc with it, stiffness kq without compression and Dq with it, energy Umode, and gain Aq = kq/Dq. The reduced variables are s = q/(K/B)^(1/4) and pp = P/Pcr.

YY is the axial stiffness and ee the centreline's relative extension from its rough shape, where the force is P. dP is the resulting drop in the mean compressive force.
-/

open Real

namespace RoughnessAmplificationOfACompressedMask

/-- For x > 0, the deflection bt/(2K)·exp(−bt·x)·(cos(bt·x) + sin(bt·x)) of the uncompressed line under a unit point force has slope −(bt²/K)·exp(−bt·x)·sin(bt·x). -/
theorem slope_of_point_force_deflection (x K bt : ℝ) (hx : 0 < x) (hK : 0 < K) (hbt : 0 < bt) :
    deriv (fun x ↦ bt / (2 * K) * exp ((-bt) * x) * (cos (bt * x) + sin (bt * x))) x = (-bt ^ 2) / K * exp ((-bt) * x) * sin (bt * x) := by
  have hder : HasDerivAt (fun x ↦ bt / (2 * K) * exp ((-bt) * x) * (cos (bt * x) + sin (bt * x))) _ x :=
    (((hasDerivAt_id' _).const_mul (-bt)).exp.const_mul (bt / (2 * K))).fun_mul (((hasDerivAt_id' _).const_mul bt).cos.fun_add ((hasDerivAt_id' _).const_mul bt).sin)
  rw [hder.deriv]
  ring

/-- The two fractions in the response to a sinusoidal load, with wavenumbers bt + q and bt − q, added and multiplied by bt/(2K), give 1/(Bq⁴ + K), where B is written as K/(4·bt⁴). -/
theorem sinusoidal_load_response_terms_sum_to_inverse_stiffness (q K bt : ℝ) (hq : 0 < q) (hK : 0 < K) (hbt : 0 < bt) (hne : bt ^ 2 + (bt - q) ^ 2 ≠ 0) :
    bt / (2 * K) * ((2 * bt + q) / (bt ^ 2 + (bt + q) ^ 2) + (2 * bt - q) / (bt ^ 2 + (bt - q) ^ 2)) = 1 / (K / (4 * bt ^ 4) * q ^ 4 + K) := by
  field_simp
  ring

/-- With kq = Bq⁴ + K and Dq = kq − Pq² ≠ 0, the mode energy [kq(cc − a)² − Pq²(cc² − a²)]/2 equals Dq(cc − kq·a/Dq)²/2 minus the term P²q⁴a²/(2Dq), which does not depend on cc. -/
theorem mode_energy_completed_square (q B K P a cc kq Dq Umode : ℝ) (hq : 0 < q) (hB : 0 < B) (hK : 0 < K) (hP : 0 < P)
    (ha : 0 < a) (hcc : 0 < cc) (hne : Dq ≠ 0) (ekq : kq = B * q ^ 4 + K)
    (eDq : Dq = kq - P * q ^ 2)
    (eUmode : Umode = (kq * (cc - a) ^ 2 - P * q ^ 2 * (cc ^ 2 - a ^ 2)) / 2) :
    Umode = (Dq * (cc - kq * a / Dq) ^ 2 - P ^ 2 * q ^ 4 * a ^ 2 / Dq) / 2 := by
  subst eUmode eDq ekq
  grind

/-- For Dq ≠ 0, the derivative of the mode energy with respect to the amplitude cc is Dq(cc − Aq·a). -/
theorem mode_energy_derivative_in_amplitude (q B K P a cc kq Dq Aq : ℝ) (hq : 0 < q) (hB : 0 < B) (hK : 0 < K) (hP : 0 < P)
    (ha : 0 < a) (hcc : 0 < cc) (hne : Dq ≠ 0) (ekq : kq = B * q ^ 4 + K)
    (eDq : Dq = kq - P * q ^ 2) (eAq : Aq = kq / Dq) :
    deriv (fun cc ↦ ((B * q ^ 4 + K) * (cc - a) ^ 2 - P * q ^ 2 * (cc ^ 2 - a ^ 2)) / 2) cc = Dq * (cc - Aq * a) := by
  subst eAq eDq ekq
  have hder : HasDerivAt (fun cc ↦ ((B * q ^ 4 + K) * (cc - a) ^ 2 - P * q ^ 2 * (cc ^ 2 - a ^ 2)) / 2) _ cc :=
    (((((hasDerivAt_id' _).sub_const a).fun_pow 2).const_mul (B * q ^ 4 + K)).fun_sub ((((hasDerivAt_id' _).fun_pow 2).sub_const (a ^ 2)).const_mul (P * q ^ 2))).div_const 2
  rw [hder.deriv]
  grind

/-- The compressive force, taken as minus the derivative of the axial energy per unit length (YY/2)(ee − P/YY)² with respect to the extension ee, is P − YY·ee. -/
theorem compressive_force_from_axial_energy (P YY ee : ℝ) (hP : 0 < P) (hYY : 0 < YY) (hee : 0 < ee) :
    -deriv (fun ee ↦ YY / 2 * (ee - P / YY) ^ 2) ee = P - YY * ee := by
  have hder : HasDerivAt (fun ee ↦ YY / 2 * (ee - P / YY) ^ 2) _ ee :=
    (((hasDerivAt_id' _).sub_const (P / YY)).fun_pow 2).const_mul (YY / 2)
  rw [hder.deriv]
  grind

/-- Replacing P by P − dP in the peak gain 1/(1 − P/Pcr) divides it by 1 + dP/(Pcr − P), provided the denominators are nonzero. -/
theorem force_drop_divides_peak_gain (P dP Pcr : ℝ) (hP : 0 < P) (hdP : 0 < dP) (hPcr : 0 < Pcr)
    (hne : 1 - (P - dP) / Pcr ≠ 0) (hne1 : 1 + dP / (Pcr - P) ≠ 0) (hne2 : 1 - P / Pcr ≠ 0)
    (hne3 : Pcr - P ≠ 0) :
    1 / (1 - (P - dP) / Pcr) = 1 / (1 - P / Pcr) / (1 + dP / (Pcr - P)) := by
  field_simp
  ring

/-- The gain in reduced variables, (s⁴ + 1)/(s⁴ + 1 − 2·pp·s²), equals 1 + 2·pp/((s − 1/s)² + 2(1 − pp)), provided the denominators are nonzero. -/
theorem reduced_gain_as_one_plus_resonance_term (s pp : ℝ) (hs : 0 < s) (hpp : 0 < pp) (hne : s ^ 4 + 1 - 2 * pp * s ^ 2 ≠ 0)
    (hne1 : (s - 1 / s) ^ 2 + 2 * (1 - pp) ≠ 0) :
    (s ^ 4 + 1) / (s ^ 4 + 1 - 2 * pp * s ^ 2) = 1 + 2 * pp / ((s - 1 / s) ^ 2 + 2 * (1 - pp)) := by
  grind

end RoughnessAmplificationOfACompressedMask
